import Mathlib

/-!
# Two acoustic phonons merging into an optical phonon in a diatomic chain: algebra of the equal-phase resonance

A chain of alternating masses M > m has identical nearest-neighbour bonds with stiffness κ and cubic anharmonicity. Two acoustic phonons of equal phase θ (wave number times cell length) merge into one optical phonon of phase 2θ, conserving energy and crystal momentum.

Here p = M/m, gg = √(3p), and w = Mω²/(2κ) is the reduced squared frequency of each acoustic phonon; the optical phonon has 4w. The dispersion relation is w(1+p−w) = p·sin²(θ/2). In these units the acoustic band ends at 1 and the optical band starts at p.

For 1<p<3, resonance occurs at w* = 1−gg+gg²/3, where sin²(θ/2) = 3w*/gg. The coupling is C = Im(B₁²·conj(B₃)), where B₁ and B₃ are the acoustic and optical complex bond-stretch amplitudes for unit light-atom amplitude. At resonance pB₁ = w*+i(gg−1)τ, with τ = tan(θ/2).
-/

open Real

namespace TwoAcousticPhononsMergingIntoAn

/-- The polynomial p(1+p−4w) − (1+p−w)(1−w)(p−w), whose vanishing is the resonance condition for two acoustic phonons of equal phase, factorises as w[(1+p−w)² − 3p]. -/
theorem resonance_polynomial_factorises (p w : ℝ) (hp : 0 < p) (hw : 0 < w) :
    p * (1 + p - 4 * w) - (1 + p - w) * (1 - w) * (p - w) = w * ((1 + p - w) ^ 2 - 3 * p) := by
  ring

/-- The resonant reduced squared frequency w* = 1 − gg + gg²/3 equals 1/4 + (gg − 3/2)²/3. -/
theorem resonant_root_eq_quarter_plus_square (gg : ℝ) (hgg : 0 < gg) :
    1 - gg + gg ^ 2 / 3 = 1 / 4 + (gg - 3 / 2) ^ 2 / 3 := by
  ring

/-- The top of the acoustic band, 1 in reduced squared frequency, minus the resonant value w* equals gg(3 − gg)/3. -/
theorem acoustic_band_top_minus_resonant_root (gg : ℝ) (hgg : 0 < gg) :
    1 - (1 - gg + gg ^ 2 / 3) = gg * (3 - gg) / 3 := by
  ring

/-- The reduced squared frequency 4w* of the merged phonon minus the bottom of the optical band, p = gg²/3, equals the square (gg − 2)². -/
theorem four_resonant_root_minus_optical_band_bottom_eq_square (gg : ℝ) (hgg : 0 < gg) :
    4 * (1 - gg + gg ^ 2 / 3) - gg ^ 2 / 3 = (gg - 2) ^ 2 := by
  ring

/-- The expression 1 − 3w*/gg, which is cos²(θ/2) at the resonant phase, equals (3 − gg)(gg − 1)/gg. -/
theorem cos_sq_half_resonant_phase_factorises (gg : ℝ) (hgg : 0 < gg) :
    1 - 3 * (1 - gg + gg ^ 2 / 3) / gg = (3 - gg) * (gg - 1) / gg := by
  field_simp
  ring

/-- The expression 1 − 6w*/gg, which is cos θ at the resonant phase, equals −(2gg − 3)(gg − 2)/gg. -/
theorem cos_resonant_phase_factorises (gg : ℝ) (hgg : 0 < gg) :
    1 - 6 * (1 - gg + gg ^ 2 / 3) / gg = (-(2 * gg - 3)) * (gg - 2) / gg := by
  field_simp
  ring

/-- For gg different from 1 and 3, inserting τ² = 3w/((3 − gg)(gg − 1)) into w² − (gg − 1)²τ² gives w[(3 − gg)w − 3(gg − 1)]/(3 − gg). At w = w* this expression is the real part of (pB₁)². -/
theorem real_part_of_squared_acoustic_stretch (w gg : ℝ) (hw : 0 < w) (hgg : 0 < gg) (hne : (3 - gg) * (gg - 1) ≠ 0)
    (hne1 : 3 - gg ≠ 0) :
    w ^ 2 - (gg - 1) ^ 2 * 3 * w / ((3 - gg) * (gg - 1)) = w * ((3 - gg) * w - 3 * (gg - 1)) / (3 - gg) := by
  field_simp

/-- The factor 4w*(2gg − 3) − (gg − 2)[(3 − gg)w* − 3(gg − 1)] in the coupling C of the resonant pair equals gg²(gg² − 3)/3, that is, 3p(p − 1). -/
theorem coupling_bracket_closed_form (gg : ℝ) (hgg : 0 < gg) :
    4 * (1 - gg + gg ^ 2 / 3) * (2 * gg - 3) - (gg - 2) * ((3 - gg) * (1 - gg + gg ^ 2 / 3) - 3 * (gg - 1)) = gg ^ 2 * (gg ^ 2 - 3) / 3 := by
  ring

end TwoAcousticPhononsMergingIntoAn
